import Mathlib

/-!
# Hylleraas functional and singular-value count for an electron pair

Two electrons of opposite spin share a real, normalised orbital φ, the ground state of h with energy ε (atomic units). Φ = φ(r₁)φ(r₂), and V is the electron repulsion minus the mean field that each electron feels from its partner.

For a trial pair function y·g, with g real, fixed and built only from orbitals orthogonal to φ, the Hylleraas functional is 2by + ay². Here b = ⟨g|V|Φ⟩ and a = ⟨g|h₁ + h₂ − 2ε|g⟩; b and the amplitude y are taken positive.

X is the operator whose kernel is the first-order pair function. At large wave number κ, the symbol of (h − ε)^(1/2) X has modulus 4π·rho/(√2 κ³), where rho = φ² at a given point. Singular values above s > 0 are counted with one state per phase-space volume (2π)³.
-/

open Real

namespace HylleraasFunctionalAndSingularValueCount

/-- The Hylleraas functional at amplitude y exceeds its value at amplitude −b/a by a(y + b/a)². -/
theorem hylleraas_sub_stationary_value_eq_square (a b y : ℝ) (ha : 0 < a) (hb : 0 < b) (hy : 0 < y) :
    2 * b * y + a * y ^ 2 - (2 * b * ((-b) / a) + a * (b / a) ^ 2) = a * (y + b / a) ^ 2 := by
  field_simp
  ring

/-- A sphere in wave-vector space whose cubed radius is 4π·rho/(√2 s) contributes √2·rho/(3πs) states per unit volume, the count being the cubed radius divided by 6π². -/
theorem singular_value_count_per_volume (s rho : ℝ) (hs : 0 < s) (hrho : 0 < rho) :
    4 * π * rho / (√2 * s) / (6 * π ^ 2) = √2 * rho / (3 * π * s) := by
  field_simp
  rw [Real.sq_sqrt (by positivity)]
  ring

end HylleraasFunctionalAndSingularValueCount
